import Mathlib

/-!
# Floating-gate charge and threshold slope in Fowler-Nordheim tunnelling

A floating gate at potential vfg with net charge q couples to three terminals at potentials w1, w2, w3 through constant capacitances k1, k2, k3.

For programming, electrons tunnel into a floating gate through an oxide of thickness ds and area ss, with all terminal potentials constant. The current density is as1·E²·exp(−bs/E), where E is the magnitude of the uniform oxide field. This field is ei at time zero and ex at time x. The total capacitance of the floating gate is cs, and al is the ratio of the control-gate capacitance to cs. The time xz is cs·ds/(as1·bs·ss)·exp(bs/ei). The field as a function of time and the threshold shift ds·(ei − E)/al are taken as given. log is the natural logarithm.
-/

open Real

namespace FloatingGateChargeAndThresholdSlope

/-- If the floating-gate potential is the sum of the capacitance-weighted terminal potentials and the net charge, divided by the total capacitance, then the charges on the three capacitors add up to the net charge. -/
theorem capacitor_charges_sum_to_floating_gate_charge (k1 k2 k3 w1 w2 w3 q vfg : ℝ) (hk1 : 0 < k1) (hk2 : 0 < k2) (hk3 : 0 < k3) (hw1 : 0 < w1)
    (hw2 : 0 < w2) (hw3 : 0 < w3) (hq : 0 < q)
    (evfg : vfg = (k1 * w1 + k2 * w2 + k3 * w3 + q) / (k1 + k2 + k3)) :
    k1 * (vfg - w1) + k2 * (vfg - w2) + k3 * (vfg - w3) = q := by
  subst evfg
  field_simp
  ring

/-- The derivative of the threshold shift with respect to the decimal logarithm of time, written as log 10 · x times its time derivative, equals log 10 · ds · ex² / (al · bs) times the factor x / (x + xz). -/
theorem threshold_slope_per_decade_of_time (x ei bs as1 ss cs ds al ex xz : ℝ) (hx : 0 < x) (hei : 0 < ei) (hbs : 0 < bs)
    (has1 : 0 < as1) (hss : 0 < ss) (hcs : 0 < cs) (hds : 0 < ds) (hal : 0 < al)
    (hne : log (exp (bs / ei) + x * as1 * bs * ss / (cs * ds)) ≠ 0)
    (eex : ex = bs / log (exp (bs / ei) + x * as1 * bs * ss / (cs * ds)))
    (exz : xz = cs * ds / (as1 * bs * ss) * exp (bs / ei)) :
    log 10 * x * deriv (fun x ↦ ds * (ei - bs / log (exp (bs / ei) + x * as1 * bs * ss / (cs * ds))) / al) x = log 10 * ds * ex ^ 2 / (al * bs) * x / (x + xz) := by
  subst exz eex
  have hder : HasDerivAt (fun x ↦ ds * (ei - bs / log (exp (bs / ei) + x * as1 * bs * ss / (cs * ds))) / al) _ x :=
    ((((hasDerivAt_const _ bs).fun_div (((((((hasDerivAt_id' _).mul_const as1).mul_const bs).mul_const ss).div_const (cs * ds)).const_add (exp (bs / ei))).log (by positivity)) hne).const_sub ei).const_mul ds).div_const al
  rw [hder.deriv]
  field_simp
  ring

end FloatingGateChargeAndThresholdSlope
